import Mathlib

/-!
# Charging of an oxide trench floor by ions and electrons

The insulating floor of a vertical-walled oxide trench, initially uncharged, is charged by singly charged ions and by electrons. The ions move vertically without collisions. Their flux Gm per unit area is spread uniformly in kinetic energy from a to b at the flat top of the oxide, where the potential is zero. Mi is the ion mass and u the ion velocity there. The electron flux to the floor is q·Gm, with fixed q between 0 and 1. qs is the elementary charge and cs the constant floor capacitance per unit area.

The floor potential first rises linearly, reaching a/qs at time tone. In the second stage, s is the time since tone divided by the time constant tau, vs the floor potential at s, and vinf its limit at long times.
-/

open Real

namespace ChargingOfAnOxideTrenchFloor

/-- For an ion flux uniform in kinetic energy, the flux per unit velocity divided by the velocity is the phase-space density Gm·Mi/(b − a). It does not depend on the velocity u. -/
theorem phase_space_density_of_flux_uniform_in_energy (u Gm Mi a b : ℝ) (hu : 0 < u) (hGm : 0 < Gm) (hMi : 0 < Mi) (ha : 0 < a) (hb : 0 < b)
    (hne : b - a ≠ 0) :
    deriv (fun u ↦ Mi * u ^ 2 / 2) u * Gm / (b - a) / u = Gm * Mi / (b - a) := by
  have hder : HasDerivAt (fun u ↦ Mi * u ^ 2 / 2) _ u :=
    (((hasDerivAt_id' _).fun_pow 2).const_mul Mi).div_const 2
  rw [hder.deriv]
  field_simp
  ring

/-- At s = 0 the exponential expression for the floor potential equals a/qs, the potential at which the floor barrier matches the lowest ion energy. -/
theorem second_stage_potential_starts_at_lowest_ion_energy (qs q a b : ℝ) (hqs : 0 < qs) (hq : 0 < q) (ha : 0 < a) (hb : 0 < b) :
    (b - q * (b - a)) / qs - (1 - q) * (b - a) / qs * exp (-0) = a / qs := by
  simp
  ring

/-- The exponential expression for the floor potential satisfies the second-stage charging equation: capacitance times the rate of change of the potential equals the ion current minus the electron current, per unit area. -/
theorem second_stage_potential_satisfies_charging_equation (s Gm cs qs q a b tau vinf vs : ℝ) (hs : 0 < s) (hGm : 0 < Gm) (hcs : 0 < cs)
    (hqs : 0 < qs) (hq : 0 < q) (ha : 0 < a) (hb : 0 < b) (hne : tau ≠ 0) (hne1 : b - a ≠ 0)
    (etau : tau = cs * (b - a) / (qs ^ 2 * Gm)) (evinf : vinf = (b - q * (b - a)) / qs)
    (evs : vs = vinf - (1 - q) * (b - a) / qs * exp (-s)) :
    cs * deriv (fun s ↦ (b - q * (b - a)) / qs - (1 - q) * (b - a) / qs * exp (-s)) s / tau = qs * Gm * ((b - qs * vs) / (b - a) - q) := by
  subst evs evinf etau
  have hder : HasDerivAt (fun s ↦ (b - q * (b - a)) / qs - (1 - q) * (b - a) / qs * exp (-s)) _ s :=
    ((hasDerivAt_id' _).fun_neg.exp.const_mul ((1 - q) * (b - a) / qs)).const_sub ((b - q * (b - a)) / qs)
  rw [hder.deriv]
  field_simp
  ring

/-- The duration of the linear charging stage, measured in time constants of the second stage, is a/((1 − q)(b − a)). -/
theorem linear_stage_duration_in_time_constants (Gm cs qs q a b tau tone : ℝ) (hGm : 0 < Gm) (hcs : 0 < cs) (hqs : 0 < qs) (hq : 0 < q)
    (ha : 0 < a) (hb : 0 < b) (hne : qs ^ 2 * Gm * (1 - q) ≠ 0) (hne1 : tau ≠ 0)
    (hne2 : (1 - q) * (b - a) ≠ 0) (etau : tau = cs * (b - a) / (qs ^ 2 * Gm))
    (etone : tone = cs * a / (qs ^ 2 * Gm * (1 - q))) :
    tone / tau = a / ((1 - q) * (b - a)) := by
  subst etone etau
  field_simp

end ChargingOfAnOxideTrenchFloor
